import Mathlib

/-!
# Capacitor mismatch and level error in a capacitive threshold gate

An initially discharged, otherwise unloaded floating node joins n input capacitors C(1 + δᵢ), where the δᵢ are independent with zero mean and standard deviation s. Raising k inputs from 0 to VDD gives the node voltage V = VDD·A/T, nominally VDD·k/n. Here A is the switched capacitance, B the unswitched capacitance and T = A + B. The relative variances of A and T are s²/k and s²/n, and their relative covariance is s²/n. Variances of V are taken to first order. An ideal comparator with threshold θ·VDD fires when D = (1 − θ)A − θB is positive.

In the theorems n and k are positive reals, and x is the fractional deviation of one capacitor, the others being nominal. Derivatives are with respect to x at x = 0.
-/

open Real

namespace CapacitorMismatchAndLevelErrorIn

/-- Multiplying the squared nominal level (k/n)² by 1/k + 1/n gives k(n + k)/n³. This is the incorrect variance of V/VDD, in units of s², that results from treating A and T as uncorrelated. -/
theorem level_variance_with_covariance_wrongly_omitted (n k : ℝ) (hn : 0 < n) (hk : 0 < k) :
    (k / n) ^ 2 * (1 / k + 1 / n) = k * (n + k) / n ^ 3 := by
  field_simp

/-- With the covariance term −2/n included, the squared nominal level (k/n)² times the relative variance 1/k + 1/n − 2/n equals k(n − k)/n³, the first-order variance of V/VDD in units of s². -/
theorem level_variance_with_covariance (n k : ℝ) (hn : 0 < n) (hk : 0 < k) :
    (k / n) ^ 2 * (1 / k + 1 / n - 2 / n) = k * (n - k) / n ^ 3 := by
  field_simp
  ring

/-- When one switched capacitor deviates by the fraction x, the level V/VDD = (k + x)/(n + x) has derivative (n − k)/n² at x = 0. -/
theorem level_sensitivity_to_switched_capacitor (n k : ℝ) (hn : 0 < n) (hk : 0 < k) (hne : n + 0 ≠ 0) :
    deriv (fun x ↦ (k + x) / (n + x)) 0 = (n - k) / n ^ 2 := by
  have hder : HasDerivAt (fun x ↦ (k + x) / (n + x)) _ 0 :=
    ((hasDerivAt_id' _).const_add k).fun_div ((hasDerivAt_id' _).const_add n) (by positivity)
  rw [hder.deriv]
  ring

/-- When one unswitched capacitor deviates by the fraction x, the level V/VDD = k/(n + x) has derivative −k/n² at x = 0. -/
theorem level_sensitivity_to_unswitched_capacitor (n k : ℝ) (hn : 0 < n) (hk : 0 < k) (hne : n + 0 ≠ 0) :
    deriv (fun x ↦ k / (n + x)) 0 = (-k) / n ^ 2 := by
  have hder : HasDerivAt (fun x ↦ k / (n + x)) _ 0 :=
    (hasDerivAt_const _ k).fun_div ((hasDerivAt_id' _).const_add n) (by positivity)
  rw [hder.deriv]
  ring

/-- The squared sensitivities of V/VDD to the k switched and the n − k unswitched capacitors add up to k(n − k)/n³. -/
theorem sum_of_squared_level_sensitivities (n k : ℝ) (hn : 0 < n) (hk : 0 < k) (hne : n + 0 ≠ 0) :
    k * (deriv (fun x ↦ (k + x) / (n + x)) 0) ^ 2 + (n - k) * (deriv (fun x ↦ k / (n + x)) 0) ^ 2 = k * (n - k) / n ^ 3 := by
  have hder1 : HasDerivAt (fun x ↦ (k + x) / (n + x)) _ 0 :=
    ((hasDerivAt_id' _).const_add k).fun_div ((hasDerivAt_id' _).const_add n) (by positivity)
  have hder2 : HasDerivAt (fun x ↦ k / (n + x)) _ 0 :=
    (hasDerivAt_const _ k).fun_div ((hasDerivAt_id' _).const_add n) (by positivity)
  rw [hder1.deriv, hder2.deriv]
  field_simp
  ring

/-- The first-order variance of V/VDD in units of s², k(n − k)/n³, equals 1/(4n) minus (k − n/2)²/n³. -/
theorem level_variance_completed_square (n k : ℝ) (hn : 0 < n) (hk : 0 < k) :
    k * (n - k) / n ^ 3 = 1 / (4 * n) - (k - n / 2) ^ 2 / n ^ 3 := by
  field_simp
  ring

/-- For the threshold half a step below level k, θ = (k − 1/2)/n, the variance of D in units of C²s², k(1 − θ)² + (n − k)θ², equals k(n − k)/n + 1/(4n). -/
theorem decision_variance_at_lower_threshold (n k : ℝ) (hn : 0 < n) (hk : 0 < k) :
    k * (1 - (k - 1 / 2) / n) ^ 2 + (n - k) * ((k - 1 / 2) / n) ^ 2 = k * (n - k) / n + 1 / (4 * n) := by
  field_simp
  ring

/-- For the threshold half a step above level k, θ = (k + 1/2)/n, the variance of D in units of C²s², k(1 − θ)² + (n − k)θ², equals k(n − k)/n + 1/(4n). -/
theorem decision_variance_at_upper_threshold (n k : ℝ) (hn : 0 < n) (hk : 0 < k) :
    k * (1 - (k + 1 / 2) / n) ^ 2 + (n - k) * ((k + 1 / 2) / n) ^ 2 = k * (n - k) / n + 1 / (4 * n) := by
  field_simp
  ring

end CapacitorMismatchAndLevelErrorIn
